import Mathlib

/-!
# Lorentz terms in the relative motion of Na⁺ and Cl⁻ in a magnetic field

In a long-wavelength transverse optical phonon of NaCl, the ions are modelled as rigid point charges q (Na⁺) and −q (Cl⁻) with masses P and M. They move in the plane perpendicular to a magnetic field B, with all cells in step. The relative displacement u is that of Na⁺ minus that of Cl⁻, and u̇ is its time derivative. The reduced mass is mr = PM/(P + M), and g = (q/2)(1/P − 1/M). With the centre of mass at rest, as it is without the field, the ions are displaced by (mr/P)u and −(mr/M)u. The field gives the centre of mass a velocity V = q u×B/(P + M), which adds the term q(1/P + 1/M) V×B to the relative acceleration.
-/

open Real

namespace LorentzTermsInTheRelativeMotion

/-- For ion displacements (mr/P)u and −(mr/M)u, the coefficient of u̇×B in the relative acceleration, summed from the Lorentz terms of the two ions, equals 2g. -/
theorem relative_lorentz_coefficient_eq_two_g (P M q g mr : ℝ) (hP : 0 < P) (hM : 0 < M) (hq : 0 < q)
    (eg : g = q / 2 * (1 / P - 1 / M)) (emr : mr = P * M / (P + M)) :
    q * (mr / P) / P + q * ((-mr) / M) / M = 2 * g := by
  subst emr eg
  field_simp
  ring

/-- The coefficient of V×B in the relative acceleration, multiplied by the coefficient q/(P + M) of u×B in V, equals q²/(PM). -/
theorem centre_of_mass_lorentz_coefficient (P M q : ℝ) (hP : 0 < P) (hM : 0 < M) (hq : 0 < q) :
    q * (1 / P + 1 / M) * q / (P + M) = q ^ 2 / (P * M) := by
  field_simp
  ring

end LorentzTermsInTheRelativeMotion
